import Mathlib

/-!
# Base electron profile and junction barriers in an npn transistor

In an npn transistor under forward emitter bias, electrons injected into the uniformly doped neutral base move by diffusion and recombine with a constant lifetime. Injection is low and the collector junction is at zero bias. The excess electron density at distance x from the emitter junction is n0 · sinh((w − x)/l)/sinh(w/l), where w is the neutral base width, l the electron diffusion length and n0 the excess density at x = 0.

The equilibrium barriers at the emitter junction follow from Boltzmann statistics with fully ionised dopants. Here t is the thermal energy k_B·T, g2 the band gap of the base, dope1 and dope2 the doping densities of emitter and base, and nc and nv the effective densities of states of the conduction and valence bands. nb is the equilibrium electron density in the base, and pewrong the equilibrium hole density in the emitter as calculated with the base's gap.
-/

open Real

namespace BaseElectronProfileAndJunctionBarriers

/-- The excess electron density in the base vanishes at the edge of the neutral base next to the collector junction. -/
theorem excess_electron_density_zero_at_collector_edge (w l n0 : ℝ) (hw : 0 < w) (hl : 0 < l) (hn0 : 0 < n0) :
    n0 * sinh ((w - w) / l) / sinh (w / l) = 0 := by
  norm_num

/-- At the emitter junction, the excess electron density in the base falls with distance at the rate n0/(l · tanh(w/l)). -/
theorem excess_electron_slope_at_emitter_junction (w l n0 : ℝ) (hw : 0 < w) (hl : 0 < l) (hn0 : 0 < n0) :
    -deriv (fun x ↦ n0 * sinh ((w - x) / l) / sinh (w / l)) 0 = n0 / (l * tanh (w / l)) := by
  have hder : HasDerivAt (fun x ↦ n0 * sinh ((w - x) / l) / sinh (w / l)) _ 0 :=
    ((((hasDerivAt_id' _).const_sub w).div_const l).sinh.const_mul n0).div_const (sinh (w / l))
  rw [hder.deriv]
  simp only [Real.sinh_eq, Real.cosh_eq, Real.tanh_eq_sinh_div_cosh]
  field_simp
  ring

/-- If the hole density in the emitter is calculated with the base's band gap, the electron and hole barriers at the emitter junction come out equal. -/
theorem barriers_equal_if_base_gap_used_for_emitter (t g2 dope1 dope2 nc nv nb pewrong : ℝ) (ht : 0 < t) (hg2 : 0 < g2) (hdope1 : 0 < dope1)
    (hdope2 : 0 < dope2) (hnc : 0 < nc) (hnv : 0 < nv)
    (enb : nb = nc * nv * exp ((-g2) / t) / dope2)
    (epewrong : pewrong = nc * nv * exp ((-g2) / t) / dope1) :
    t * log (dope1 / nb) - t * log (dope2 / pewrong) = 0 := by
  subst epewrong enb
  field_simp
  ring

end BaseElectronProfileAndJunctionBarriers
